import Mathlib

/-!
# Lorentzian Line Shape and Linewidth Enhancement of a Single-Mode Laser

A single-mode semiconductor laser runs well above threshold. Spontaneous emission, taken as white noise, makes its optical phase perform a random walk, and the coherence of the field decays as exp(−D|t|/2). The power spectrum is the Fourier transform of this coherence.

D is the growth rate of the phase variance, t the time, and f the offset from the line centre in ordinary frequency. al is the linewidth enhancement factor: between spontaneous events, the phase changes at al times the rate of the logarithm of the field amplitude. With the output power and all other laser data fixed, the linewidth is proportional to 1 + al².
-/

open Real

namespace LorentzianLineShapeAndLinewidthEnhancement

/-- The derivative with respect to t of the damped oscillating function shown is exp(−Dt/2) · cos(2πft), the coherence at time t > 0 times the Fourier cosine. -/
theorem antiderivative_of_coherence_times_cosine (D f t : ℝ) (hD : 0 < D) (hf : 0 < f) (ht : 0 < t) :
    deriv (fun t ↦ exp ((-D) * t / 2) * (2 * π * f * sin (2 * π * f * t) - D / 2 * cos (2 * π * f * t)) / ((D / 2) ^ 2 + (2 * π * f) ^ 2)) t = exp ((-D) * t / 2) * cos (2 * π * f * t) := by
  have hder : HasDerivAt (fun t ↦ exp ((-D) * t / 2) * (2 * π * f * sin (2 * π * f * t) - D / 2 * cos (2 * π * f * t)) / ((D / 2) ^ 2 + (2 * π * f) ^ 2)) _ t :=
    ((((hasDerivAt_id' _).const_mul (-D)).div_const 2).exp.fun_mul ((((hasDerivAt_id' _).const_mul (2 * π * f)).sin.const_mul (2 * π * f)).fun_sub (((hasDerivAt_id' _).const_mul (2 * π * f)).cos.const_mul (D / 2)))).div_const ((D / 2) ^ 2 + (2 * π * f) ^ 2)
  rw [hder.deriv]
  field_simp
  ring

/-- Minus twice the value at t = 0 of the antiderivative of exp(−Dt/2) · cos(2πft) equals the Lorentzian D/((D/2)² + (2πf)²). -/
theorem lorentzian_from_antiderivative_at_zero (D f : ℝ) (hD : 0 < D) (hf : 0 < f) :
    (-2) * (exp ((-D) * 0 / 2) * (2 * π * f * sin (2 * π * f * 0) - D / 2 * cos (2 * π * f * 0)) / ((D / 2) ^ 2 + (2 * π * f) ^ 2)) = D / ((D / 2) ^ 2 + (2 * π * f) ^ 2) := by
  simp
  ring

/-- The logarithmic derivative of the linewidth's factor 1 + al² with respect to the linewidth enhancement factor, d ln(1 + al²)/d ln al, is 2al²/(1 + al²). -/
theorem log_sensitivity_of_linewidth_enhancement (al : ℝ) (hal : 0 < al) :
    al * deriv (fun al ↦ log (1 + al ^ 2)) al = 2 * al ^ 2 / (1 + al ^ 2) := by
  have hder : HasDerivAt (fun al ↦ log (1 + al ^ 2)) _ al :=
    (((hasDerivAt_id' _).fun_pow 2).const_add 1).log (by positivity)
  rw [hder.deriv]
  ring

end LorentzianLineShapeAndLinewidthEnhancement
